import Mathlib

/-!
# Cubic crystal field of a 4fⁿ ion: the rank-4 invariant and the J = 7/2 centre of gravity

A 4fⁿ ion in one Russell–Saunders multiplet J sits in a crystal field of cubic symmetry Oₕ. The Cartesian coordinates u, v, w lie along the fourfold axes, w being the quantisation axis, and r² = u² + v² + w². The rank-4 part of the potential is proportional to p₄⁰ + 5p₄⁴, with harmonic polynomials p₄⁰ = 35w⁴ − 30r²w² + 3r⁴ and p₄⁴ = Re(u + iv)⁴.

Within the multiplet the Hamiltonian is B₄O₄ + B₆O₆, where O₄ and O₆ are the cubic combinations of Stevens operators. For J = 7/2, the Lea–Leask–Wolf parameters x and y = 1 − |x| satisfy 60B₄ = Wx and 1260B₆ = Wy, with W the energy scale. The level energies in units of W, taken as given here, are 14x − 20y (doublet Γ₆), −18x − 12y (doublet Γ₇) and 2x + 16y (quartet Γ₈).
-/

open Real

namespace CubicCrystalFieldOfAF

/-- The rank-4 combination p₄⁰ + 5p₄⁴ equals 20(u⁴ + v⁴ + w⁴) − 12r⁴, a form symmetric in the three coordinates and even in each. -/
theorem rank_four_harmonic_combination_eq_cubic_form (u v w : ℝ) :
    35 * w ^ 4 - 30 * (u ^ 2 + v ^ 2 + w ^ 2) * w ^ 2 + 3 * (u ^ 2 + v ^ 2 + w ^ 2) ^ 2 + 5 * (u ^ 4 - 6 * u ^ 2 * v ^ 2 + v ^ 4) = 20 * (u ^ 4 + v ^ 4 + w ^ 4) - 12 * (u ^ 2 + v ^ 2 + w ^ 2) ^ 2 := by
  ring

/-- The J = 7/2 energies of Γ₆, Γ₇ and Γ₈ in units of W, weighted with their degeneracies 2, 2 and 4, sum to zero for all real x and y. -/
theorem j_seven_halves_degeneracy_weighted_energies_sum_to_zero (x y : ℝ) :
    2 * (14 * x - 20 * y) + 2 * ((-18) * x - 12 * y) + 4 * (2 * x + 16 * y) = 0 := by
  ring

end CubicCrystalFieldOfAF
